import Mathlib

/-!
# Beam time allocation for an FPGA proton upset rate

An FPGA's proton upset rate R=Σwᵢσᵢ (known weights wᵢ, cross sections σᵢ) is estimated from independent Poisson counts at beam fluxes Fᵢ in total time T. With rate shares pᵢ=wᵢσᵢ/R, mean times between upsets θᵢ=1/(σᵢFᵢ) and aᵢ=pᵢ√θᵢ, the smallest squared relative error is τ/T, where τ=(Σaᵢ)², reached at time fractions xᵢ=aᵢ/Σaⱼ.

In the two-energy time penalty, pp=x₁ and yy is the first energy's actual time fraction. When energy k is varied, aa=aₖ, bb=(Σaᵢ)−aₖ, ha=pₖ and hb=1−pₖ are base values; z multiplies Fₖ or wₖ, or z² multiplies σₖ. A beam-blocking recovery time d per upset replaces θᵢ by θᵢ+d; there, for two energies, pp=p₁, ha=θ₁, hb=θ₂ and z=1/d. For guessed cross sections, each guess lies between 1/z and z times the true value.
-/

open Real

namespace BeamTimeAllocationForAnFpga

/-- For two energies with optimal time fractions pp, 1−pp and actual fractions yy, 1−yy, the time penalty pp²/yy + (1−pp)²/(1−yy) equals one plus the sum of the squared deviations from the optimum, each divided by the actual fraction. -/
theorem two_energy_time_penalty_eq_one_add_squared_deviations (pp yy : ℝ) (hpp : 0 < pp) (hyy : 0 < yy) (hne : 1 - yy ≠ 0) :
    pp ^ 2 / yy + (1 - pp) ^ 2 / (1 - yy) = 1 + (pp - yy) ^ 2 / yy + (pp - yy) ^ 2 / (1 - yy) := by
  field_simp
  ring

/-- When the flux at energy k is multiplied by z, the derivative of ln τ with respect to ln z, with τ = (bb + aa/√z)², is minus that energy's optimal time fraction (aa/√z)/(bb + aa/√z). -/
theorem log_slope_of_tau_in_flux_eq_neg_time_fraction (z aa bb : ℝ) (hz : 0 < z) (haa : 0 < aa) (hbb : 0 < bb) :
    z * deriv (fun z ↦ log ((bb + aa / √z) ^ 2)) z = (-(aa / √z)) / (bb + aa / √z) := by
  have hder : HasDerivAt (fun z ↦ log ((bb + aa / √z) ^ 2)) _ z :=
    ((((hasDerivAt_const _ aa).fun_div ((hasDerivAt_id' _).sqrt (by positivity)) (by positivity)).const_add bb).fun_pow 2).log (by positivity)
  rw [hder.deriv]
  grind

/-- When the cross section at energy k is multiplied by z², the derivative of τ = ((bb + aa·z)/(hb + ha·z²))² with respect to z at z = 0 is (bb/hb)²·2aa/bb. -/
theorem slope_of_tau_in_sqrt_cross_section_factor_at_zero (aa bb ha hb : ℝ) (haa : 0 < aa) (hbb : 0 < bb) (hha : 0 < ha) (hhb : 0 < hb)
    (hne : hb + ha * 0 ^ 2 ≠ 0) :
    deriv (fun z ↦ ((bb + aa * z) / (hb + ha * z ^ 2)) ^ 2) 0 = (bb / hb) ^ 2 * 2 * aa / bb := by
  have hder : HasDerivAt (fun z ↦ ((bb + aa * z) / (hb + ha * z ^ 2)) ^ 2) _ 0 :=
    ((((hasDerivAt_id' _).const_mul aa).const_add bb).fun_div ((((hasDerivAt_id' _).fun_pow 2).const_mul ha).const_add hb) (by positivity)).fun_pow 2
  rw [hder.deriv]
  grind

/-- When the weight of energy k is multiplied by z, the derivative of τ = ((bb + aa·z)/(hb + ha·z))² with respect to z at z = 0 is (bb/hb)²·2(aa/bb − ha/hb). -/
theorem slope_of_tau_in_weight_factor_at_zero (aa bb ha hb : ℝ) (haa : 0 < aa) (hbb : 0 < bb) (hha : 0 < ha) (hhb : 0 < hb)
    (hne : hb + ha * 0 ≠ 0) :
    deriv (fun z ↦ ((bb + aa * z) / (hb + ha * z)) ^ 2) 0 = (bb / hb) ^ 2 * 2 * (aa / bb - ha / hb) := by
  have hder : HasDerivAt (fun z ↦ ((bb + aa * z) / (hb + ha * z)) ^ 2) _ 0 :=
    ((((hasDerivAt_id' _).const_mul aa).const_add bb).fun_div (((hasDerivAt_id' _).const_mul ha).const_add hb) (by positivity)).fun_pow 2
  rw [hder.deriv]
  grind

/-- For two energies with recovery time d, the derivative of τ/d = (pp·√(1 + ha·z) + (1−pp)·√(1 + hb·z))² with respect to z = 1/d at z = 0 is pp·ha + (1−pp)·hb, the average of the mean times between upsets weighted by the rate shares. -/
theorem slope_of_tau_over_recovery_time_eq_mean_upset_time (ha hb pp : ℝ) (hha : 0 < ha) (hhb : 0 < hb) (hpp : 0 < pp) :
    deriv (fun z ↦ (pp * √(1 + ha * z) + (1 - pp) * √(1 + hb * z)) ^ 2) 0 = pp * ha + (1 - pp) * hb := by
  have hder : HasDerivAt (fun z ↦ (pp * √(1 + ha * z) + (1 - pp) * √(1 + hb * z)) ^ 2) _ 0 :=
    ((((((hasDerivAt_id' _).const_mul ha).const_add 1).sqrt (by positivity)).const_mul pp).fun_add (((((hasDerivAt_id' _).const_mul hb).const_add 1).sqrt (by positivity)).const_mul (1 - pp))).fun_pow 2
  rw [hder.deriv]
  field_simp
  ring

/-- The expression (√z + 1/√z)²/4 for the bound on the time penalty, with cross sections guessed to within a factor z, equals z/4 + 1/2 + 1/(4z). -/
theorem guessed_cross_section_penalty_bound_expanded (z : ℝ) (hz : 0 < z) :
    (√z + 1 / √z) ^ 2 / 4 = z / 4 + 1 / 2 + 1 / (4 * z) := by
  field_simp
  rw [Real.sq_sqrt (by positivity)]
  ring

end BeamTimeAllocationForAnFpga
